import Mathlib

/-!
# Classical energy and critical double well of the Lipkin-Meshkov-Glick model

The Lipkin-Meshkov-Glick model is a spin S = N/2 with Hamiltonian H = −(Sx² + gs·Sy²)/N − hs·Sz, where gs < 1 is the anisotropy and hs the field, both dimensionless. For N spins 1/2 all pointing along the unit vector (ux, uy, uz), the energy per spin tends at large N to the classical energy −(ux² + gs·uy²)/4 − hs·uz/2, with ux² = 1 − uy² − uz².

Just below the critical field hs = 1, a large-N Holstein-Primakoff expansion gives at leading order a particle in the double-well potential −r·Y²/2 + Y⁴/4, where Y is a scaled coordinate proportional to Sx. Here r = (1 − hs)(1 − gs)^(−1/3)·N^(2/3) > 0 is the scaled distance of the field below its critical value, and y = Y − √r is the displacement from the minimum at Y = √r.
-/

open Real

namespace ClassicalEnergyAndCriticalDoubleWell

/-- For a positive field hs, the classical energy per spin, with ux² eliminated, equals the constant −(1 + hs²)/4 plus (uz − hs)²/4 plus (1 − gs)·uy²/4. -/
theorem classical_energy_completed_square (hs gs uy uz : ℝ) (hhs : 0 < hs) :
    (-(1 - uy ^ 2 - uz ^ 2 + gs * uy ^ 2)) / 4 - hs * uz / 2 = (-(1 + hs ^ 2)) / 4 + (uz - hs) ^ 2 / 4 + (1 - gs) * uy ^ 2 / 4 := by
  ring

/-- For r > 0, the double-well potential at Y = √r + y equals −r²/4 + r·y² + √r·y³ + y⁴/4, with no term linear in the displacement y. -/
theorem double_well_potential_expanded_about_minimum (r y : ℝ) (hr : 0 < r) :
    (-r) * (√r + y) ^ 2 / 2 + (√r + y) ^ 4 / 4 = (-r ^ 2) / 4 + r * y ^ 2 + √r * y ^ 3 + y ^ 4 / 4 := by
  grind

end ClassicalEnergyAndCriticalDoubleWell
